import Mathlib

/-!
# Phonon scattering between a Γ level and an L level

Carriers scatter between a Γ level and an L level, which lies higher by Δ, by absorbing or emitting phonons of energy Δ. The phonons stay in equilibrium at temperature T. The golden-rule rates are g·N upward and g·(N + 1) downward, where N is the mean phonon number (w or Ns) and g the coupling rate. Each flux is the rate times the occupation of the initial level and the empty fraction of the final one.

The L occupation is x, and n is the sum of both occupations. In the Fermi-Dirac functions, f1 is the Γ occupation and f2 or f2s the L occupation; u = Δ/k_BT, e1 = E_Γ/k_BT, and m1 and m2 are chemical potentials divided by k_BT.

For the time dependence, a and −b are the positive and negative roots of the stationary rate equation, t is the time, and X is the L occupation at t, with L initially empty.
-/

open Real

namespace PhononScatteringBetweenALevelAnd

/-- For Fermi-Dirac occupations at the phonon temperature with a common chemical potential, the upward flux by phonon absorption equals the downward flux by phonon emission. -/
theorem fermi_dirac_occupations_balance_fluxes (u e1 m1 Ns f1 f2 : ℝ) (hu : 0 < u) (he1 : 0 < e1) (hm1 : 0 < m1) (hne : exp u - 1 ≠ 0)
    (eNs : Ns = 1 / (exp u - 1)) (ef1 : f1 = 1 / (exp (e1 - m1) + 1))
    (ef2 : f2 = 1 / (exp (e1 + u - m1) + 1)) :
    Ns * f1 * (1 - f2) = (Ns + 1) * f2 * (1 - f1) := by
  subst ef2 ef1 eNs
  simp only [Real.exp_add, Real.exp_sub, Real.exp_neg]
  field_simp
  ring

/-- If the Γ and L levels have Fermi-Dirac occupations at the phonon temperature with separate chemical potentials, the ratio of the downward to the upward flux is exp(m2 − m1), where m1 belongs to Γ and m2 to L. -/
theorem flux_ratio_for_separate_chemical_potentials (u e1 m1 m2 Ns f1 f2s : ℝ) (hu : 0 < u) (he1 : 0 < e1) (hm1 : 0 < m1) (hm2 : 0 < m2)
    (hne : exp u - 1 ≠ 0) (hne1 : Ns * f1 * (1 - f2s) ≠ 0) (eNs : Ns = 1 / (exp u - 1))
    (ef1 : f1 = 1 / (exp (e1 - m1) + 1)) (ef2s : f2s = 1 / (exp (e1 + u - m2) + 1)) :
    (Ns + 1) * f2s * (1 - f1) / (Ns * f1 * (1 - f2s)) = exp (m2 - m1) := by
  subst ef2s ef1 eNs
  simp only [Real.exp_add, Real.exp_sub, Real.exp_neg]
  field_simp
  ring

end PhononScatteringBetweenALevelAnd
